import Mathlib

/-!
# Threshold variance of a transistor array aged at a common gate voltage

Transistors with fresh thresholds V₀ of standard deviation s₀ are stressed at a common gate voltage Vg, with mean overdrive U. Each threshold shifts by a Poisson-distributed number of independent exponential steps of mean h. The mean shift at given V₀ is proportional to (Vg − V₀)^g, g > 0; its array average is m. The theorems are algebraic steps based on the aged variance to leading order in s₀/U, taken as given: σ² ≈ s₀²(1 − a)² + 2hm with a = gm/U. Equivalently, σ²/s₀² ≈ (1 − a)² + 2βa with β = hU/(g s₀²).

The symbol bb is β. The symbols aa = gm/U and ab = gm/U′ are the values of a for two stresses with mean overdrives U and U′ and the same m, g, h and s₀.
-/

open Real

namespace ThresholdVarianceOfATransistorArray

/-- At a = 1 − β, the leading-order ratio of aged to fresh variance, (1 − a)² + 2βa, equals β(2 − β). -/
theorem variance_ratio_at_a_eq_one_sub_beta (bb : ℝ) (hbb : 0 < bb) :
    (1 - (1 - bb)) ^ 2 + 2 * bb * (1 - bb) = bb * (2 - bb) := by
  ring

/-- At a = 2(1 − β), the leading-order ratio of aged to fresh variance, (1 − a)² + 2βa, equals 1. -/
theorem variance_ratio_eq_one_at_a_eq_twice_one_sub_beta (bb : ℝ) (hbb : 0 < bb) :
    (1 - 2 * (1 - bb)) ^ 2 + 2 * bb * (2 * (1 - bb)) = 1 := by
  ring

/-- At equal mean shift, the leading-order aged variance at overdrive U′ minus that at overdrive U, in units of s₀², is (1 − ab)² − (1 − aa)². This difference factors as (aa − ab)(2 − aa − ab). -/
theorem variance_difference_between_overdrives_at_equal_mean_shift (aa ab : ℝ) (haa : 0 < aa) (hab : 0 < ab) :
    (1 - ab) ^ 2 - (1 - aa) ^ 2 = (aa - ab) * (2 - aa - ab) := by
  ring

end ThresholdVarianceOfATransistorArray
